import Mathlib

/-!
# Variable-step BDF2: slope of the parabola and parasitic root

The two-step backward differentiation formula (BDF2) integrates du/dt = f(t, u) with steps that may differ in length. It takes the parabola through the last three points and sets its slope at the newest time equal to f there. The values at these points are u0, u1 and u2, from oldest to newest, all taken as positive. The newest step, from u1 to u2, has the length st, and q is its ratio to the step before, which therefore has the length st/q. The variable x is the time measured from the newest point. For f = 0 and a constant step ratio q, the increment of u is multiplied at each step by the parasitic root q²/(1 + 2q).
-/

open Real

namespace VariableStepBdfSlopeOfThe

/-- The parabola through the three points (−st − st/q, u0), (−st, u1) and (0, u2) has the slope ((1 + 2q)(u2 − u1) − q²(u1 − u0)) / ((1 + q) st) at the newest time x = 0. -/
theorem bdf2_parabola_slope_at_newest_time (q st u0 u1 u2 : ℝ) (hq : 0 < q) (hst : 0 < st) (hu0 : 0 < u0) (hu1 : 0 < u1)
    (hu2 : 0 < u2) :
    deriv (fun x ↦ u2 * (x + st) * (x + st + st / q) / (st * (st + st / q)) - u1 * x * (x + st + st / q) / (st * (st / q)) + u0 * x * (x + st) / (st / q * (st + st / q))) 0 = ((1 + 2 * q) * (u2 - u1) - q ^ 2 * (u1 - u0)) / ((1 + q) * st) := by
  have hder : HasDerivAt (fun x ↦ u2 * (x + st) * (x + st + st / q) / (st * (st + st / q)) - u1 * x * (x + st + st / q) / (st * (st / q)) + u0 * x * (x + st) / (st / q * (st + st / q))) _ 0 :=
    ((((((hasDerivAt_id' _).add_const st).const_mul u2).fun_mul (((hasDerivAt_id' _).add_const st).add_const (st / q))).div_const (st * (st + st / q))).fun_sub ((((hasDerivAt_id' _).const_mul u1).fun_mul (((hasDerivAt_id' _).add_const st).add_const (st / q))).div_const (st * (st / q)))).fun_add ((((hasDerivAt_id' _).const_mul u0).fun_mul ((hasDerivAt_id' _).add_const st)).div_const (st / q * (st + st / q)))
  rw [hder.deriv]
  field_simp
  ring

/-- For a positive step ratio q, the derivative of the parasitic root q²/(1 + 2q) with respect to q is 2q(1 + q)/(1 + 2q)². -/
theorem deriv_parasitic_root_wrt_step_ratio (q : ℝ) (hq : 0 < q) :
    deriv (fun q ↦ q ^ 2 / (1 + 2 * q)) q = 2 * q * (1 + q) / (1 + 2 * q) ^ 2 := by
  have hder : HasDerivAt (fun q ↦ q ^ 2 / (1 + 2 * q)) _ q :=
    ((hasDerivAt_id' _).fun_pow 2).fun_div (((hasDerivAt_id' _).const_mul 2).const_add 1) (by positivity)
  rw [hder.deriv]
  ring

end VariableStepBdfSlopeOfThe
